import Mathlib

/-!
# Residual duty error of a duty-cycle correction loop and a factor-of-two mistake

A rectangular clock of period Ts is at the supply voltage Vs for a time t_H and at zero for t_L = Ts − t_H. Its duty error is x = t_H/Ts − 1/2, equal to x0 without correction. Its average V̄, taken as ripple-free, obeys V̄ − Vs/2 = (Vs/2)·(t_H − t_L)/Ts. An amplifier of gain As and input offset Vo outputs As·(V̄ − Vs/2 − Vo), and a corrector lowers the duty by ks per volt of that output. With both stages linear and the loop settled, the loop equation is x = x0 − ks·As·(V̄ − Vs/2 − Vo). The loop gain is G = ks·As·Vs. The correct phase imbalance (t_H − t_L)/Ts = 2x gives V̄ − Vs/2 = Vs·x; mistaking the imbalance for x gives Vs·x/2. Ts, Vs, As, ks and Vo are taken positive.
-/

open Real

namespace ResidualDutyErrorOfADuty

/-- With the mistaken relation V̄ − Vs/2 = Vs·x/2, the duty error x = (x0 + ks·As·Vo)/(1 + G/2) satisfies the loop equation. -/
theorem mistaken_duty_error_solves_half_slope_loop_equation (Vs As ks Vo x0 : ℝ) (hVs : 0 < Vs) (hAs : 0 < As) (hks : 0 < ks) (hVo : 0 < Vo) :
    x0 - ks * As * (Vs * ((x0 + ks * As * Vo) / (1 + ks * As * Vs / 2)) / 2 - Vo) = (x0 + ks * As * Vo) / (1 + ks * As * Vs / 2) := by
  field_simp
  ring

/-- For a clock stuck high, whose duty error is 1/2, mistaking the phase imbalance for the duty error gives an average of 3·Vs/4. -/
theorem mistaken_average_of_stuck_high_clock_is_three_quarters_supply (Vs : ℝ) (hVs : 0 < Vs) :
    Vs / 2 + Vs / 2 * (1 / 2) = 3 * Vs / 4 := by
  ring

/-- For a clock stuck high, with t_H = Ts and t_L = 0, the average Vs/2 + (Vs/2)·(t_H − t_L)/Ts equals the supply voltage Vs. -/
theorem average_of_stuck_high_clock_is_supply (Vs Ts : ℝ) (hVs : 0 < Vs) (hTs : 0 < Ts) :
    Vs / 2 + Vs / 2 * (Ts - (Ts - Ts)) / Ts = Vs := by
  field_simp
  ring

/-- With t_H = (1/2 + x)·Ts and t_L = Ts − t_H, the phase imbalance (t_H − t_L)/Ts is twice the duty error x. -/
theorem phase_imbalance_is_twice_duty_error (Ts x : ℝ) (hTs : 0 < Ts) :
    ((1 / 2 + x) * Ts - (Ts - (1 / 2 + x) * Ts)) / Ts = 2 * x := by
  field_simp
  ring

/-- With the correct relation V̄ − Vs/2 = Vs·x, the duty error x = (x0 + ks·As·Vo)/(1 + G) satisfies the loop equation. -/
theorem residual_duty_error_solves_loop_equation (Vs As ks Vo x0 : ℝ) (hVs : 0 < Vs) (hAs : 0 < As) (hks : 0 < ks) (hVo : 0 < Vo) :
    x0 - ks * As * (Vs * ((x0 + ks * As * Vo) / (1 + ks * As * Vs)) - Vo) = (x0 + ks * As * Vo) / (1 + ks * As * Vs) := by
  field_simp
  ring

/-- The denominator 1 + G of the correct duty error, divided by the denominator 1 + G/2 of the mistaken one, equals 2(1 + G)/(2 + G). -/
theorem ratio_of_correct_to_mistaken_denominator (Vs As ks : ℝ) (hVs : 0 < Vs) (hAs : 0 < As) (hks : 0 < ks) :
    (1 + ks * As * Vs) / (1 + ks * As * Vs / 2) = 2 * (1 + ks * As * Vs) / (2 + ks * As * Vs) := by
  field_simp

end ResidualDutyErrorOfADuty
